import Mathlib

/-!
# Hard spheres: Rosenfeld's functional and contact values

A hard-sphere fluid (radius Rr, diameter σ, number density rb, packing fraction et) has Rosenfeld's excess free-energy density kT·Φ. In bulk, fex is the excess free energy per particle and mu1 the excess chemical potential, both divided by kT; Zc is pressure/(rb·kT). The contact value of the radial distribution function g is gpyf in Percus–Yevick theory, and gsrf when the test-particle sum rule for the excess chemical potential is imposed for radii around Rr. The closed forms of these quantities are premises.

Around a fixed sphere, with σ = 1, n2, n3 and nv are the surface, volume and radial vector weighted densities at distance ss, and phi = πΦ. For ss ≥ 1/2, the kernels K = K3, Kv give n3, nv as (6·et/ss)∫xx·g(xx)·K dxx over distances xx with |xx−ss| ≤ 1/2; tau = ss+1/2−xx.
-/

open Real

namespace HardSpheresRosenfeldSFunctionalAnd

/-- Rosenfeld's Φ, evaluated on the bulk weighted densities with rb = 3·et/(4π·Rr³), equals rb times the excess free energy per particle fex. -/
theorem bulk_rosenfeld_density_eq_density_mul_free_energy (et Rr fex rb : ℝ) (het : 0 < et) (hRr : 0 < Rr) (hne : 1 - et ≠ 0)
    (hne1 : 2 * (1 - et) ^ 2 ≠ 0) (hne2 : 24 * π * (1 - et) ^ 2 ≠ 0)
    (efex : fex = (-log (1 - et)) + 3 * et / (1 - et) + 3 * et ^ 2 / (2 * (1 - et) ^ 2))
    (erb : rb = 3 * et / (4 * π * Rr ^ 3)) :
    (-(3 * et / (4 * π * Rr ^ 3))) * log (1 - et) + Rr * (3 * et / (4 * π * Rr ^ 3)) * (4 * π * Rr ^ 2 * rb) / (1 - et) + (4 * π * Rr ^ 2 * rb) ^ 3 / (24 * π * (1 - et) ^ 2) = rb * fex := by
  subst erb efex
  field_simp
  ring

/-- Rosenfeld's expression for the excess chemical potential over kT of a dilute solute of radius q·Rr, a cubic in q, equals the fluid's own value mu1 at q = 1. -/
theorem solute_chemical_potential_at_equal_radius (et mu1 : ℝ) (het : 0 < et) (hne : 2 * (1 - et) ^ 3 ≠ 0) (hne1 : 1 - et ≠ 0)
    (hne2 : 2 * (1 - et) ^ 2 ≠ 0) (hne3 : (1 - et) ^ 3 ≠ 0)
    (emu1 : mu1 = (-log (1 - et)) + et * (14 - 13 * et + 5 * et ^ 2) / (2 * (1 - et) ^ 3)) :
    (-log (1 - et)) + 3 * et / (1 - et) * 1 + (3 * et / (1 - et) + 9 * et ^ 2 / (2 * (1 - et) ^ 2)) * 1 ^ 2 + et * (1 + et + et ^ 2) / (1 - et) ^ 3 * 1 ^ 3 = mu1 := by
  subst emu1
  field_simp
  ring

/-- Minus the Percus–Yevick polynomial for the direct correlation function inside the core, evaluated at r = σ, equals the contact value gpyf = (1 + et/2)/(1 − et)². -/
theorem neg_py_direct_correlation_at_contact (et gpyf : ℝ) (het : 0 < et) (hne : (1 - et) ^ 2 ≠ 0) (hne1 : (1 - et) ^ 4 ≠ 0)
    (egpyf : gpyf = (1 + et / 2) / (1 - et) ^ 2) :
    -((-((1 + 2 * et) ^ 2 / (1 - et) ^ 4)) + 6 * et * ((1 + et / 2) ^ 2 / (1 - et) ^ 4) * 1 - et * ((1 + 2 * et) ^ 2 / (1 - et) ^ 4) * 1 ^ 3 / 2) = gpyf := by
  subst egpyf
  grind

/-- With σ = 1 and positive n2, n3, nv (n3 ≠ 1), π times Rosenfeld's Φ equals the reduced form phi = −n2·ln(1 − n3) + (n2² − nv²)/(2(1 − n3)) + (n2³ − 3·n2·nv²)/(24(1 − n3)²). -/
theorem rosenfeld_density_in_reduced_variables (n3 n2 nv phi : ℝ) (hn3 : 0 < n3) (hn2 : 0 < n2) (hnv : 0 < nv) (hne : 2 * (1 - n3) ≠ 0)
    (hne1 : 24 * (1 - n3) ^ 2 ≠ 0) (hne2 : 1 - n3 ≠ 0) (hne3 : 24 * π * (1 - n3) ^ 2 ≠ 0)
    (ephi : phi = (-n2) * log (1 - n3) + (n2 ^ 2 - nv ^ 2) / (2 * (1 - n3)) + (n2 ^ 3 - 3 * n2 * nv ^ 2) / (24 * (1 - n3) ^ 2)) :
    π * ((-(n2 / π)) * log (1 - n3) + (n2 * n2 / (2 * π) - nv * nv / (2 * π)) / (1 - n3) + (n2 ^ 3 - 3 * n2 * nv ^ 2) / (24 * π * (1 - n3) ^ 2)) = phi := by
  subst ephi
  field_simp

/-- The volume kernel K3 = 1/4 − (ss − xx)² equals tau − tau². -/
theorem volume_kernel_in_shifted_variable (xx ss K3 tau : ℝ) (hxx : 0 < xx) (hss : 0 < ss) (eK3 : K3 = 1 / 4 - (ss - xx) ^ 2)
    (etau : tau = ss + 1 / 2 - xx) :
    K3 = tau - tau ^ 2 := by
  subst etau eK3
  ring

/-- The vector kernel Kv = (1/4 + ss² − xx²)/ss equals K3/ss − 1 + 2·tau. -/
theorem vector_kernel_from_volume_kernel (xx ss K3 Kv tau : ℝ) (hxx : 0 < xx) (hss : 0 < ss) (eK3 : K3 = 1 / 4 - (ss - xx) ^ 2)
    (eKv : Kv = (1 / 4 + ss ^ 2 - xx ^ 2) / ss) (etau : tau = ss + 1 / 2 - xx) :
    Kv = K3 / ss - 1 + 2 * tau := by
  subst etau eKv eK3
  field_simp
  ring

/-- The sum-rule contact value minus the Percus–Yevick contact value equals 3·et²/(4(1 − et)³). -/
theorem sum_rule_contact_sub_py_contact (et gpyf gsrf : ℝ) (het : 0 < et) (hne : (1 - et) ^ 2 ≠ 0) (hne1 : (1 - et) ^ 3 ≠ 0)
    (hne2 : 4 * (1 - et) ^ 3 ≠ 0) (egpyf : gpyf = (1 + et / 2) / (1 - et) ^ 2)
    (egsrf : gsrf = (1 - et / 2 + et ^ 2 / 4) / (1 - et) ^ 3) :
    gsrf - gpyf = 3 * et ^ 2 / (4 * (1 - et) ^ 3) := by
  subst egsrf egpyf
  field_simp
  ring

/-- The virial expression 1 + 4·et·g(σ), evaluated with the sum-rule contact value gsrf, equals the reduced pressure of Rosenfeld's functional, Zc = (1 + et + et²)/(1 − et)³. -/
theorem virial_pressure_of_sum_rule_contact_eq_rosenfeld_pressure (et Zc gsrf : ℝ) (het : 0 < et) (hne : (1 - et) ^ 3 ≠ 0)
    (eZc : Zc = (1 + et + et ^ 2) / (1 - et) ^ 3)
    (egsrf : gsrf = (1 - et / 2 + et ^ 2 / 4) / (1 - et) ^ 3) :
    1 + 4 * et * gsrf = Zc := by
  subst egsrf eZc
  grind

end HardSpheresRosenfeldSFunctionalAnd
